import Mathlib

/-!
# Half-angle factors in the Racah–Edmonds limit of the 6j symbol

Two angular momenta a and b, in units of ħ, are coupled to a third, called cc in the theorems. When all three grow in proportion to the sides of a triangle of nonzero area, a scaled 6j symbol with one small argument tends to a Wigner d function. In this limit each term of Racah's sum contains powers of sw/(4ab) and uv/(4ab), where s = a + b + cc, u = b + cc − a, v = a + cc − b and w = a + b − cc. Let θ₀ be the angle opposite cc in the triangle with sides a, b, cc. By the law of cosines, (a² + b² − cc²)/(2ab) is cos θ₀. The theorems are algebraic identities for the two ratios and assume only that a, b and cc are positive real numbers.
-/

open Real

namespace HalfAngleFactorsInTheRacah

/-- The ratio sw/(4ab) equals (1 + cos θ₀)/2, where cos θ₀ stands for the law-of-cosines expression (a² + b² − cc²)/(2ab). -/
theorem sw_ratio_eq_half_one_add_cosine (a b cc : ℝ) (ha : 0 < a) (hb : 0 < b) (hcc : 0 < cc) :
    (a + b + cc) * (a + b - cc) / (4 * a * b) = (1 + (a ^ 2 + b ^ 2 - cc ^ 2) / (2 * a * b)) / 2 := by
  field_simp
  ring

/-- The ratio uv/(4ab) equals (1 − cos θ₀)/2, where cos θ₀ stands for the law-of-cosines expression (a² + b² − cc²)/(2ab). -/
theorem uv_ratio_eq_half_one_sub_cosine (a b cc : ℝ) (ha : 0 < a) (hb : 0 < b) (hcc : 0 < cc) :
    (b + cc - a) * (a + cc - b) / (4 * a * b) = (1 - (a ^ 2 + b ^ 2 - cc ^ 2) / (2 * a * b)) / 2 := by
  field_simp
  ring

end HalfAngleFactorsInTheRacah
